import Mathlib

/-!
# Hopping ratio and end-state decay length in an sp-hybrid chain

A semi-infinite chain of silicon atoms with spacing a carries two orthonormal sp hybrids per atom, both at the same energy. The hopping is v between the hybrids of one atom and w between facing hybrids of neighbouring atoms, both real and nonzero. For |v| < |w| the chain has an end state midway between its two bands. The depths of the lower band's bottom and top below the end level are bs and gs. They give the hopping ratio |v/w| = (bs − gs)/(bs + gs), which is called rs where it serves as a variable of its own. The amplitude of the end state falls off as exp(−na/ξ) with the atom number n, counted from 0 at the end, and its decay length in units of the spacing is ξ/a = 1/log(1/rs), with the natural logarithm.
-/

open Real

namespace HoppingRatioAndEndStateDecay

/-- The derivative of the hopping ratio (bs − gs)/(bs + gs) with respect to the depth bs of the band bottom, at fixed gs, is 2 gs/(bs + gs)². -/
theorem deriv_hopping_ratio_wrt_band_bottom_depth (bs gs : ℝ) (hbs : 0 < bs) (hgs : 0 < gs) :
    deriv (fun bs ↦ (bs - gs) / (bs + gs)) bs = 2 * gs / (bs + gs) ^ 2 := by
  have hder : HasDerivAt (fun bs ↦ (bs - gs) / (bs + gs)) _ bs :=
    ((hasDerivAt_id' _).sub_const gs).fun_div ((hasDerivAt_id' _).add_const gs) (by positivity)
  rw [hder.deriv]
  ring

/-- The derivative of the hopping ratio (bs − gs)/(bs + gs) with respect to the depth gs of the band top, at fixed bs, is −2 bs/(bs + gs)². -/
theorem deriv_hopping_ratio_wrt_band_top_depth (bs gs : ℝ) (hbs : 0 < bs) (hgs : 0 < gs) :
    deriv (fun gs ↦ (bs - gs) / (bs + gs)) gs = (-2) * bs / (bs + gs) ^ 2 := by
  have hder : HasDerivAt (fun gs ↦ (bs - gs) / (bs + gs)) _ gs :=
    ((hasDerivAt_id' _).const_sub bs).fun_div ((hasDerivAt_id' _).const_add bs) (by positivity)
  rw [hder.deriv]
  ring

/-- The derivative of the decay length in units of the spacing, ξ/a = 1/log(1/rs), with respect to the hopping ratio rs is (ξ/a)²/rs. -/
theorem deriv_decay_length_wrt_hopping_ratio (rs : ℝ) (hrs : 0 < rs) (hne : log (1 / rs) ≠ 0) :
    deriv (fun rs ↦ 1 / log (1 / rs)) rs = (1 / log (1 / rs)) ^ 2 / rs := by
  have hder : HasDerivAt (fun rs ↦ 1 / log (1 / rs)) _ rs :=
    (hasDerivAt_const _ 1).fun_div (((hasDerivAt_const _ 1).fun_div (hasDerivAt_id' _) (by positivity)).log (by positivity)) hne
  rw [hder.deriv]
  field_simp
  ring

end HoppingRatioAndEndStateDecay
